import Mathlib

/-!
# Defect profile beneath a surface receding under ion etching

Ions etch a solid whose flat surface recedes at constant speed v. The coordinate z points inward from the initial surface; x = z − vt is the depth below the surface at time t. Immobile defects, initially absent, are generated at the rate Gs·exp(−x/b) per volume, with surface rate Gs and decay length b, and anneal with rate constant k. The last theorem instead uses the buried source Gs·(x/b)·exp(−x/b). The concentration is written c(z, t) or n(x, t); Cs is an integration constant. With ion flux Jf, eta defects generated and Y atoms removed per ion, and r atoms per volume, Gs·b = eta·Jf and v = Y·Jf/r; eta, Y, b and k are independent of Jf. In steady state, the fraction f = v/(kb + v) of generated defects leaves with the etched material. All variables are taken positive.
-/

open Real

namespace DefectProfileBeneathASurfaceReceding

/-- At a fixed position z in the solid, the concentration c = Gs·exp(−(z − vt)/b)·[1 − exp(−(k + v/b)t)]/(k + v/b) changes at the rate of generation minus annealing: ∂c/∂t = Gs·exp(−(z − vt)/b) − kc. -/
theorem transient_profile_solves_balance_at_fixed_position (z t Gs b v k : ℝ) (hz : 0 < z) (ht : 0 < t) (hGs : 0 < Gs) (hb : 0 < b) (hv : 0 < v)
    (hk : 0 < k) :
    deriv (fun t ↦ Gs * exp ((-(z - v * t)) / b) * (1 - exp ((-(k + v / b)) * t)) / (k + v / b)) t = Gs * exp ((-(z - v * t)) / b) - k * Gs * exp ((-(z - v * t)) / b) * (1 - exp ((-(k + v / b)) * t)) / (k + v / b) := by
  have hder : HasDerivAt (fun t ↦ Gs * exp ((-(z - v * t)) / b) * (1 - exp ((-(k + v / b)) * t)) / (k + v / b)) _ t :=
    ((((((hasDerivAt_id' _).const_mul v).const_sub z).fun_neg.div_const b).exp.const_mul Gs).fun_mul (((hasDerivAt_id' _).const_mul (-(k + v / b))).exp.const_sub 1)).div_const (k + v / b)
  rw [hder.deriv]
  field_simp
  ring

/-- Measured from the moving surface, the profile n = Gs·exp(−x/b)·[1 − exp(−(k + v/b)t)]/(k + v/b) satisfies ∂n/∂t = v·∂n/∂x + Gs·exp(−x/b) − kn. -/
theorem transient_profile_solves_balance_in_surface_frame (x t Gs b v k : ℝ) (hx : 0 < x) (ht : 0 < t) (hGs : 0 < Gs) (hb : 0 < b) (hv : 0 < v)
    (hk : 0 < k) :
    deriv (fun t ↦ Gs * exp ((-x) / b) * (1 - exp ((-(k + v / b)) * t)) / (k + v / b)) t = v * deriv (fun x ↦ Gs * exp ((-x) / b) * (1 - exp ((-(k + v / b)) * t)) / (k + v / b)) x + Gs * exp ((-x) / b) - k * Gs * exp ((-x) / b) * (1 - exp ((-(k + v / b)) * t)) / (k + v / b) := by
  have hder1 : HasDerivAt (fun t ↦ Gs * exp ((-x) / b) * (1 - exp ((-(k + v / b)) * t)) / (k + v / b)) _ t :=
    ((((hasDerivAt_id' _).const_mul (-(k + v / b))).exp.const_sub 1).const_mul (Gs * exp ((-x) / b))).div_const (k + v / b)
  have hder2 : HasDerivAt (fun x ↦ Gs * exp ((-x) / b) * (1 - exp ((-(k + v / b)) * t)) / (k + v / b)) _ x :=
    ((((hasDerivAt_id' _).fun_neg.div_const b).exp.const_mul Gs).mul_const (1 - exp ((-(k + v / b)) * t))).div_const (k + v / b)
  rw [hder1.deriv, hder2.deriv]
  field_simp
  ring

/-- The profile n = Gs·exp(−x/b)/(k + v/b) + Cs·exp(kx/v) satisfies the steady balance v·dn/dx − kn = −Gs·exp(−x/b). -/
theorem profile_with_homogeneous_term_solves_steady_balance (x Gs Cs b v k : ℝ) (hx : 0 < x) (hGs : 0 < Gs) (hCs : 0 < Cs) (hb : 0 < b) (hv : 0 < v)
    (hk : 0 < k) :
    v * deriv (fun x ↦ Gs * exp ((-x) / b) / (k + v / b) + Cs * exp (k * x / v)) x - k * (Gs * exp ((-x) / b) / (k + v / b) + Cs * exp (k * x / v)) = (-Gs) * exp ((-x) / b) := by
  have hder : HasDerivAt (fun x ↦ Gs * exp ((-x) / b) / (k + v / b) + Cs * exp (k * x / v)) _ x :=
    ((((hasDerivAt_id' _).fun_neg.div_const b).exp.const_mul Gs).div_const (k + v / b)).fun_add ((((hasDerivAt_id' _).const_mul k).div_const v).exp.const_mul Cs)
  rw [hder.deriv]
  field_simp
  ring

/-- For the example of pre-existing damage with the shape 1/(1 + z²), the shifted and annealed profile n = exp(−kt)/(1 + (x + vt)²) satisfies the source-free balance ∂n/∂t = v·∂n/∂x − kn. -/
theorem lorentzian_initial_damage_solves_source_free_balance (x t v k : ℝ) (hx : 0 < x) (ht : 0 < t) (hv : 0 < v) (hk : 0 < k) :
    deriv (fun t ↦ exp ((-k) * t) / (1 + (x + v * t) ^ 2)) t = v * deriv (fun x ↦ exp ((-k) * t) / (1 + (x + v * t) ^ 2)) x - k * exp ((-k) * t) / (1 + (x + v * t) ^ 2) := by
  have hder1 : HasDerivAt (fun t ↦ exp ((-k) * t) / (1 + (x + v * t) ^ 2)) _ t :=
    ((hasDerivAt_id' _).const_mul (-k)).exp.fun_div (((((hasDerivAt_id' _).const_mul v).const_add x).fun_pow 2).const_add 1) (by positivity)
  have hder2 : HasDerivAt (fun x ↦ exp ((-k) * t) / (1 + (x + v * t) ^ 2)) _ x :=
    (hasDerivAt_const _ (exp ((-k) * t))).fun_div ((((hasDerivAt_id' _).add_const (v * t)).fun_pow 2).const_add 1) (by positivity)
  rw [hder1.deriv, hder2.deriv]
  field_simp
  ring

/-- At fixed x, Gs, b and k, the derivative of the steady concentration Gs·exp(−x/b)/(k + v/b) with respect to the etch speed v is minus that concentration divided by kb + v. -/
theorem steady_profile_derivative_in_etch_speed (x Gs b v k : ℝ) (hx : 0 < x) (hGs : 0 < Gs) (hb : 0 < b) (hv : 0 < v) (hk : 0 < k) :
    deriv (fun v ↦ Gs * exp ((-x) / b) / (k + v / b)) v = (-Gs) * exp ((-x) / b) / (k + v / b) / (k * b + v) := by
  have hder : HasDerivAt (fun v ↦ Gs * exp ((-x) / b) / (k + v / b)) _ v :=
    (hasDerivAt_const _ (Gs * exp ((-x) / b))).fun_div (((hasDerivAt_id' _).div_const b).const_add k) (by positivity)
  rw [hder.deriv]
  field_simp
  ring

/-- With Gs = eta·Jf/b and v = Y·Jf/r, the steady surface concentration Gs/(k + v/b) equals eta·r/Y times the fraction f. -/
theorem surface_concentration_in_terms_of_etched_fraction (b k eta Y Jf r : ℝ) (hb : 0 < b) (hk : 0 < k) (heta : 0 < eta) (hY : 0 < Y)
    (hJf : 0 < Jf) (hr : 0 < r) :
    eta * Jf / b / (k + Y * Jf / (r * b)) = eta * r / Y * (Y * Jf / r) / (k * b + Y * Jf / r) := by
  field_simp

/-- At fixed eta, Y, r, b and k, the derivative of the steady surface concentration eta·Jf/(kb + Y·Jf/r) with respect to the ion flux Jf is eta·kb/(kb + Y·Jf/r)². -/
theorem surface_concentration_derivative_in_ion_flux (b k eta Y Jf r : ℝ) (hb : 0 < b) (hk : 0 < k) (heta : 0 < eta) (hY : 0 < Y)
    (hJf : 0 < Jf) (hr : 0 < r) :
    deriv (fun Jf ↦ eta * Jf / (k * b + Y * Jf / r)) Jf = eta * k * b / (k * b + Y * Jf / r) ^ 2 := by
  have hder : HasDerivAt (fun Jf ↦ eta * Jf / (k * b + Y * Jf / r)) _ Jf :=
    ((hasDerivAt_id' _).const_mul eta).fun_div ((((hasDerivAt_id' _).const_mul Y).div_const r).const_add (k * b)) (by positivity)
  rw [hder.deriv]
  ring

/-- At fixed Gs, b and k, v times the derivative with respect to v of the logarithm of the steady surface concentration Gs·b/(kb + v) equals −v/(kb + v), that is, −f. -/
theorem log_sensitivity_of_surface_concentration_to_etch_speed (Gs b v k : ℝ) (hGs : 0 < Gs) (hb : 0 < b) (hv : 0 < v) (hk : 0 < k) :
    v * deriv (fun v ↦ log (Gs * b / (k * b + v))) v = (-v) / (k * b + v) := by
  have hder : HasDerivAt (fun v ↦ log (Gs * b / (k * b + v))) _ v :=
    ((hasDerivAt_const _ (Gs * b)).fun_div ((hasDerivAt_id' _).const_add (k * b)) (by positivity)).log (by positivity)
  rw [hder.deriv]
  field_simp
  ring

/-- At fixed eta, Y, r, b and k, the ion flux Jf times the derivative with respect to Jf of the logarithm of the steady surface concentration equals 1 − f, with v = Y·Jf/r. -/
theorem log_sensitivity_of_surface_concentration_to_ion_flux (b k eta Y Jf r : ℝ) (hb : 0 < b) (hk : 0 < k) (heta : 0 < eta) (hY : 0 < Y)
    (hJf : 0 < Jf) (hr : 0 < r) :
    Jf * deriv (fun Jf ↦ log (eta * Jf / (k * b + Y * Jf / r))) Jf = 1 - Y * Jf / r / (k * b + Y * Jf / r) := by
  have hder : HasDerivAt (fun Jf ↦ log (eta * Jf / (k * b + Y * Jf / r))) _ Jf :=
    (((hasDerivAt_id' _).const_mul eta).fun_div ((((hasDerivAt_id' _).const_mul Y).div_const r).const_add (k * b)) (by positivity)).log (by positivity)
  rw [hder.deriv]
  field_simp

/-- At fixed eta, Jf, r, b and k, the yield Y times the derivative with respect to Y of the logarithm of the steady surface concentration equals −f, with v = Y·Jf/r. -/
theorem log_sensitivity_of_surface_concentration_to_yield (b k eta Y Jf r : ℝ) (hb : 0 < b) (hk : 0 < k) (heta : 0 < eta) (hY : 0 < Y)
    (hJf : 0 < Jf) (hr : 0 < r) :
    Y * deriv (fun Y ↦ log (eta * Jf / (k * b + Y * Jf / r))) Y = (-(Y * Jf / r)) / (k * b + Y * Jf / r) := by
  have hder : HasDerivAt (fun Y ↦ log (eta * Jf / (k * b + Y * Jf / r))) _ Y :=
    ((hasDerivAt_const _ (eta * Jf)).fun_div ((((hasDerivAt_id' _).mul_const Jf).div_const r).const_add (k * b)) (by positivity)).log (by positivity)
  rw [hder.deriv]
  field_simp
  ring

/-- At fixed Gs, b and k, the expression Gs·b·v/(kb + v)², which is the steady surface concentration for the buried source Gs·(x/b)·exp(−x/b), has the derivative Gs·b·(kb − v)/(kb + v)³ with respect to the etch speed v. -/
theorem buried_source_surface_concentration_derivative_in_etch_speed (Gs b v k : ℝ) (hGs : 0 < Gs) (hb : 0 < b) (hv : 0 < v) (hk : 0 < k) :
    deriv (fun v ↦ Gs * b * v / (k * b + v) ^ 2) v = Gs * b * (k * b - v) / (k * b + v) ^ 3 := by
  have hder : HasDerivAt (fun v ↦ Gs * b * v / (k * b + v) ^ 2) _ v :=
    ((hasDerivAt_id' _).const_mul (Gs * b)).fun_div (((hasDerivAt_id' _).const_add (k * b)).fun_pow 2) (by positivity)
  rw [hder.deriv]
  field_simp
  ring

end DefectProfileBeneathASurfaceReceding
